import Mathlib

/-!
# Initial-gap sensitivity of tracer fractions in a squeezed film

A Newtonian film is squeezed between two circular pads. It carries midplane tracers and markers spread evenly through its volume. Of those under the pad at the initial gap h₀, the shares (h/h₀)^(3/2) and h/h₀ remain at gap h. The numbers of both kinds are inferred from total counts at known gaps, so a changed value of h₀ rescales them while the fitted curve of count against h stays the same.

The variable x is the assumed initial gap divided by its reference value. At x = 1 the inferred initial numbers are m (midplane tracers) and q (uniform markers), both positive; at general x they are m(√x)³ and qx. Both are in units of the fitted count at the end gap, which is therefore 1. The captured fraction is this count divided by the total initial number.
-/

open Real

namespace InitialGapSensitivityOfTracerFractions

/-- The midplane share of all tracers, as a function of the relative initial gap x, has the derivative mq/(2(m + q)²) at x = 1. With the share w = m/(m + q), this is w(1 − w)/2. -/
theorem deriv_midplane_share_wrt_relative_initial_gap (m q : ℝ) (hm : 0 < m) (hq : 0 < q) :
    deriv (fun x ↦ m * (√x) ^ 3 / (m * (√x) ^ 3 + q * x)) 1 = m * q / (2 * (m + q) ^ 2) := by
  have hder : HasDerivAt (fun x ↦ m * (√x) ^ 3 / (m * (√x) ^ 3 + q * x)) _ 1 :=
    ((((hasDerivAt_id' _).sqrt (by positivity)).fun_pow 3).const_mul m).fun_div (((((hasDerivAt_id' _).sqrt (by positivity)).fun_pow 3).const_mul m).fun_add ((hasDerivAt_id' _).const_mul q)) (by positivity)
  rw [hder.deriv]
  field_simp
  ring

/-- The logarithm of the captured fraction, with the fitted count at the end gap held fixed, has the derivative −(1 + w/2) with respect to x at x = 1, where w = m/(m + q) is the midplane share. -/
theorem deriv_log_captured_fraction_wrt_relative_initial_gap (m q : ℝ) (hm : 0 < m) (hq : 0 < q) :
    deriv (fun x ↦ log (1 / (m * (√x) ^ 3 + q * x))) 1 = -(1 + m / (2 * (m + q))) := by
  have hder : HasDerivAt (fun x ↦ log (1 / (m * (√x) ^ 3 + q * x))) _ 1 :=
    ((hasDerivAt_const _ 1).fun_div (((((hasDerivAt_id' _).sqrt (by positivity)).fun_pow 3).const_mul m).fun_add ((hasDerivAt_id' _).const_mul q)) (by positivity)).log (by positivity)
  rw [hder.deriv]
  field_simp
  ring

end InitialGapSensitivityOfTracerFractions
